import Mathlib

/-!
# Equilibrium pressure of a volatile metal complex over an oxide

A pure solid oxide reacts with an acidic ligand HL: MOₓ + z HL + (z − 2x)/4 O₂ ⇌ ML_z + (z/2) H₂O. The gases are ideal, the temperature is fixed, th = RT, and pressures are divided by the standard pressure.

First, reservoirs fix the pressures sl, sw and so of HL, H₂O and O₂. The solid's chemical potential per mole of metal is hX; hL, hW, hO and hC are the standard chemical potentials of HL, H₂O, O₂ and ML_z. The expression differentiated is ln P_C, where P_C is the complex's equilibrium pressure.

Second, without reservoirs, a dry, complex-free feed with ligand pressure sfeed reacts at constant total pressure by MO + 2 HL ⇌ ML₂ + H₂O, with equilibrium constant Ks. Complex and water then each have pressure sdry, and the ligand has sfeed − 2·sdry.
-/

open Real

namespace EquilibriumPressureOfAVolatileMetal

/-- Over an oxide MOₓ with x > 0, at fixed ligand and water pressures, the slope of ln P_C against the logarithm of the oxygen pressure, written as so times the derivative with respect to so, is (z − 2x)/4. -/
theorem log_complex_pressure_slope_against_log_oxygen_pressure (z x th sl sw so hX hL hW hO hC : ℝ) (hz : 0 < z) (hx : 0 < x) (hth : 0 < th)
    (hsl : 0 < sl) (hsw : 0 < sw) (hso : 0 < so) :
    so * deriv (fun so ↦ (hX - x * (hO + th * log so) / 2 + z * (hL + th * log sl) + z * (hO + th * log so) / 4 - z * (hW + th * log sw) / 2 - hC) / th) so = (z - 2 * x) / 4 := by
  have hder : HasDerivAt (fun so ↦ (hX - x * (hO + th * log so) / 2 + z * (hL + th * log sl) + z * (hO + th * log so) / 4 - z * (hW + th * log sw) / 2 - hC) / th) _ so :=
    (((((((((((hasDerivAt_id' _).log (by positivity)).const_mul th).const_add hO).const_mul x).div_const 2).const_sub hX).add_const (z * (hL + th * log sl))).fun_add ((((((hasDerivAt_id' _).log (by positivity)).const_mul th).const_add hO).const_mul z).div_const 4)).sub_const (z * (hW + th * log sw) / 2)).sub_const hC).div_const th
  rw [hder.deriv]
  field_simp
  ring

/-- For a dry feed, the complex pressure sdry = sfeed·√Ks/(1 + 2√Ks) satisfies the law of mass action sdry²/(sfeed − 2·sdry)² = Ks, given that the remaining ligand pressure is nonzero. -/
theorem dry_feed_complex_pressure_satisfies_mass_action (Ks sfeed sdry : ℝ) (hKs : 0 < Ks) (hsfeed : 0 < sfeed)
    (hne : (sfeed - 2 * sdry) ^ 2 ≠ 0) (esdry : sdry = sfeed * √Ks / (1 + 2 * √Ks)) :
    sdry ^ 2 / (sfeed - 2 * sdry) ^ 2 = Ks := by
  subst esdry
  field_simp
  rw [Real.sq_sqrt (by positivity)]
  ring

end EquilibriumPressureOfAVolatileMetal
